import Mathlib

/-!
# Vacancy diffusion under pressure: migration barrier and apparent activation volume

In a model of vacancy self-diffusion on a diamond lattice, an atom moves a fraction s of a bond from its site (s = 0) towards a vacancy (s = 1). The surrounding cell, of volume u and unstrained volume u0, has energy U = Bs/(2·u0)·(u − u0 − ws·sin²(πs))² + Es·sin²(πs). Here Bs is the zero-pressure bulk modulus, Es the zero-pressure migration barrier, and ws the cell's extra volume at the saddle s = 1/2. At pressure p, positive in compression, ub is the relaxed cell volume and Gs is U + p·u at u = ub. Vf is the constant vacancy formation volume and kT the thermal energy. The apparent activation volume −kT·∂ln D/∂p, with D the diffusivity, is taken as given by harmonic transition-state theory: Vf + ws + kT/(3(Bs − p)) − kT·ws/(2(Es + p·ws)). The parameters, s and p are assumed positive.
-/

open Real

namespace VacancyDiffusionUnderPressureMigrationBarrier

/-- At the cell volume ub = u0·(1 − p/Bs) + ws·sin²(πs), the derivative of the cell energy U with respect to u, at fixed s, equals −p. -/
theorem relaxed_cell_volume_balances_pressure (s u0 ws Es p Bs ub : ℝ) (hs : 0 < s) (hu0 : 0 < u0) (hws : 0 < ws) (hEs : 0 < Es)
    (hp : 0 < p) (hBs : 0 < Bs) (eub : ub = u0 * (1 - p / Bs) + ws * (sin (π * s)) ^ 2) :
    deriv (fun u ↦ Bs / (2 * u0) * (u - u0 - ws * (sin (π * s)) ^ 2) ^ 2 + Es * (sin (π * s)) ^ 2) ub = -p := by
  subst eub
  have hder : HasDerivAt (fun u ↦ Bs / (2 * u0) * (u - u0 - ws * (sin (π * s)) ^ 2) ^ 2 + Es * (sin (π * s)) ^ 2) _ (u0 * (1 - p / Bs) + ws * (sin (π * s)) ^ 2) :=
    (((((hasDerivAt_id' _).sub_const u0).sub_const (ws * (sin (π * s)) ^ 2)).fun_pow 2).const_mul (Bs / (2 * u0))).add_const (Es * (sin (π * s)) ^ 2)
  rw [hder.deriv]
  grind

/-- The Gibbs energy Gs, which is U + p·u at the relaxed volume ub, equals the same expression at s = 0 plus (Es + p·ws)·sin²(πs). -/
theorem gibbs_energy_along_jump_path (s u0 ws Es p Bs ub Gs : ℝ) (hs : 0 < s) (hu0 : 0 < u0) (hws : 0 < ws) (hEs : 0 < Es)
    (hp : 0 < p) (hBs : 0 < Bs) (eub : ub = u0 * (1 - p / Bs) + ws * (sin (π * s)) ^ 2)
    (eGs : Gs = Bs / (2 * u0) * (ub - u0 - ws * (sin (π * s)) ^ 2) ^ 2 + Es * (sin (π * s)) ^ 2 + p * ub) :
    Gs = Bs / (2 * u0) * (u0 * (1 - p / Bs) + ws * (sin (π * 0)) ^ 2 - u0 - ws * (sin (π * 0)) ^ 2) ^ 2 + Es * (sin (π * 0)) ^ 2 + p * (u0 * (1 - p / Bs) + ws * (sin (π * 0)) ^ 2) + (Es + p * ws) * (sin (π * s)) ^ 2 := by
  subst eGs eub
  simp
  ring

/-- For p ≠ Bs, the derivative of the model's apparent activation volume with respect to p, at constant temperature, equals kT/(3(Bs − p)²) + kT·ws²/(2(Es + p·ws)²). -/
theorem apparent_activation_volume_pressure_derivative (ws Es Vf kT p Bs : ℝ) (hws : 0 < ws) (hEs : 0 < Es) (hVf : 0 < Vf) (hkT : 0 < kT)
    (hp : 0 < p) (hBs : 0 < Bs) (hne : 3 * (Bs - p) ≠ 0) (hne1 : 3 * (Bs - p) ^ 2 ≠ 0) :
    deriv (fun p ↦ Vf + ws + kT / (3 * (Bs - p)) - kT * ws / (2 * (Es + p * ws))) p = kT / (3 * (Bs - p) ^ 2) + kT * ws ^ 2 / (2 * (Es + p * ws) ^ 2) := by
  have hder : HasDerivAt (fun p ↦ Vf + ws + kT / (3 * (Bs - p)) - kT * ws / (2 * (Es + p * ws))) _ p :=
    (((hasDerivAt_const _ kT).fun_div (((hasDerivAt_id' _).const_sub Bs).const_mul 3) hne).const_add (Vf + ws)).fun_sub ((hasDerivAt_const _ (kT * ws)).fun_div ((((hasDerivAt_id' _).mul_const ws).const_add Es).const_mul 2) (by positivity))
  rw [hder.deriv]
  field_simp
  ring

end VacancyDiffusionUnderPressureMigrationBarrier
